import Mathlib

/-!
# Charge relaxation of a gold nanoparticle under an oscillating cantilever

A gold nanoparticle exchanges electrons with an electrode by tunnelling and has two charge states, n and n+1 electrons. en is the free energy of state n+1 minus that of state n, including the electron taken from the electrode and the work of the bias source. u is the thermal energy kBT, and occ is the equilibrium probability of state n+1.

A cantilever above the particle has displacement a·cos(w·t), with angular frequency w and time t. It lowers the free energy difference by A per unit displacement. g is the sum of the tunnelling rates in and out. dp is the deviation of the probability of state n+1 from occ at the mean position, to first order in the displacement. xx = A·a·occ·(1 − occ)/u is the amplitude of the equilibrium value that dp relaxes towards. The quantities en, u, w, g, t and xx are positive.
-/

open Real

namespace ChargeRelaxationOfAGoldNanoparticle

/-- The derivative of the equilibrium probability of state n+1 with respect to the free energy difference en is −occ·(1 − occ)/u. -/
theorem deriv_equilibrium_occupation_wrt_free_energy (u en occ : ℝ) (hu : 0 < u) (hen : 0 < en) (eocc : occ = 1 / (exp (en / u) + 1)) :
    deriv (fun en ↦ 1 / (exp (en / u) + 1)) en = (-occ) * (1 - occ) / u := by
  subst eocc
  have hder : HasDerivAt (fun en ↦ 1 / (exp (en / u) + 1)) _ en :=
    (hasDerivAt_const _ 1).fun_div (((hasDerivAt_id' _).div_const u).exp.add_const 1) (by positivity)
  rw [hder.deriv]
  field_simp
  ring

/-- The given oscillating deviation dp, a sum of a cosine and a sine term, satisfies the relaxation equation d(dp)/dt + g·dp = g·xx·cos(w·t). -/
theorem oscillating_occupation_satisfies_relaxation_equation (w g t xx dp : ℝ) (hw : 0 < w) (hg : 0 < g) (ht : 0 < t) (hxx : 0 < xx)
    (edp : dp = xx * (g ^ 2 * cos (w * t) + g * w * sin (w * t)) / (g ^ 2 + w ^ 2)) :
    deriv (fun t ↦ xx * (g ^ 2 * cos (w * t) + g * w * sin (w * t)) / (g ^ 2 + w ^ 2)) t + g * dp = g * xx * cos (w * t) := by
  subst edp
  have hder : HasDerivAt (fun t ↦ xx * (g ^ 2 * cos (w * t) + g * w * sin (w * t)) / (g ^ 2 + w ^ 2)) _ t :=
    (((((hasDerivAt_id' _).const_mul w).cos.const_mul (g ^ 2)).fun_add (((hasDerivAt_id' _).const_mul w).sin.const_mul (g * w))).const_mul xx).div_const (g ^ 2 + w ^ 2)
  rw [hder.deriv]
  field_simp
  ring

end ChargeRelaxationOfAGoldNanoparticle
